import Mathlib

/-!
# Undulating lamellae in a film on a rough substrate

A film of parallel lamellae lies on a substrate with a sinusoidal profile of small slope and wavenumber q. The layers conform to the substrate, and their elastic energy is quadratic, with compression modulus B and bending modulus K. The top surface has tension γ_t.

The height z is measured from the mean plane of the substrate, and Hs is the film thickness. The inverse decay length of the undulation is kap = q²√(K/B), and gs = γ_t/√(KB) is the reduced top tension. The undulation profile is the layer undulation amplitude at height z divided by the substrate amplitude.

The symbol ts stands for tanh(kap·Hs). The penalty ratio (ts + gs)/(1 + gs·ts) is the energy cost of the undulation, elastic plus top surface, divided by the elastic cost in an infinitely thick film.
-/

open Real

namespace UndulatingLamellaeInAFilmOn

/-- At the top surface z = Hs, the derivative of the undulation profile with respect to z equals −kap·gs times the value of the profile there. -/
theorem undulation_profile_slope_at_top_surface (kap Hs gs : ℝ) (hkap : 0 < kap) (hHs : 0 < Hs) (hgs : 0 < gs) :
    deriv (fun z ↦ (cosh (kap * (Hs - z)) + gs * sinh (kap * (Hs - z))) / (cosh (kap * Hs) + gs * sinh (kap * Hs))) Hs = (-kap) * gs * ((cosh (kap * (Hs - Hs)) + gs * sinh (kap * (Hs - Hs))) / (cosh (kap * Hs) + gs * sinh (kap * Hs))) := by
  have hder : HasDerivAt (fun z ↦ (cosh (kap * (Hs - z)) + gs * sinh (kap * (Hs - z))) / (cosh (kap * Hs) + gs * sinh (kap * Hs))) _ Hs :=
    ((((hasDerivAt_id' _).const_sub Hs).const_mul kap).cosh.fun_add ((((hasDerivAt_id' _).const_sub Hs).const_mul kap).sinh.const_mul gs)).div_const (cosh (kap * Hs) + gs * sinh (kap * Hs))
  rw [hder.deriv]
  simp
  ring

/-- The derivative of the penalty ratio with respect to the reduced top tension gs, at fixed ts, is (1 − ts²)/(1 + gs·ts)². -/
theorem deriv_penalty_ratio_wrt_reduced_top_tension (gs ts : ℝ) (hgs : 0 < gs) (hts : 0 < ts) :
    deriv (fun gs ↦ (ts + gs) / (1 + gs * ts)) gs = (1 - ts ^ 2) / (1 + gs * ts) ^ 2 := by
  have hder : HasDerivAt (fun gs ↦ (ts + gs) / (1 + gs * ts)) _ gs :=
    ((hasDerivAt_id' _).const_add ts).fun_div (((hasDerivAt_id' _).mul_const ts).const_add 1) (by positivity)
  rw [hder.deriv]
  ring

end UndulatingLamellaeInAFilmOn
